import Mathlib

/-!
# Fermi-surface logarithm and specific heat of the Hartree–Fock electron gas

Consider a uniform, unpolarised three-dimensional electron gas with unscreened Coulomb repulsion in the Hartree–Fock approximation, at fixed density. Its free-electron Fermi wavenumber, velocity and temperature are k_F, v₀ and T_F. The coupling is b = e²/(πħv₀), in Gaussian units.

At T = 0, dd = (k − k_F)/k_F is the reduced distance above the Fermi surface, near which the exchange self-energy has slope dΣ/dk ≈ (e²/π)[ln(2/dd) − 1].

At low temperature T, the dispersion in the thermal shell is taken as linear, with velocity uu·v₀. Self-consistency gives uu = 1 + b[ln(T_F/T) + ln uu + cc], where cc = ln(8/π) + γ − 1 and γ is Euler's constant. Thus T/T_F = exp(−((uu − 1)/b − ln uu − cc)). The entropy is proportional to T/uu, so the heat capacity relative to free electrons is C/C₀ = d(T/uu)/dT.
-/

open Real

namespace FermiSurfaceLogarithmAndSpecificHeat

/-- For dd > 0, the derivative of dd·ln(2/dd) with respect to dd is ln(2/dd) − 1, the exchange slope near the Fermi surface in units of e²/π. -/
theorem antiderivative_of_logarithmic_exchange_slope (dd : ℝ) (hdd : 0 < dd) :
    deriv (fun dd ↦ dd * log (2 / dd)) dd = log (2 / dd) - 1 := by
  have hder : HasDerivAt (fun dd ↦ dd * log (2 / dd)) _ dd :=
    (hasDerivAt_id' _).fun_mul (((hasDerivAt_const _ 2).fun_div (hasDerivAt_id' _) (by positivity)).log (by positivity))
  rw [hder.deriv]
  field_simp
  ring

/-- With T/T_F = exp(−((uu − 1)/b − ln uu − cc)), the uu-derivative of (T/T_F)/uu divided by the uu-derivative of T/T_F, which is C/C₀ for the linear shell, equals 1/(uu − b). This holds for positive uu, b and cc, with uu ≠ b and a nonzero uu-derivative of T/T_F. -/
theorem linear_shell_heat_capacity_ratio (uu b cc : ℝ) (huu : 0 < uu) (hb : 0 < b) (hcc : 0 < cc)
    (hne : deriv (fun uu ↦ exp (-((uu - 1) / b - log uu - cc))) uu ≠ 0) (hne1 : uu - b ≠ 0) :
    deriv (fun uu ↦ exp (-((uu - 1) / b - log uu - cc)) / uu) uu / deriv (fun uu ↦ exp (-((uu - 1) / b - log uu - cc))) uu = 1 / (uu - b) := by
  have hder1 : HasDerivAt (fun uu ↦ exp (-((uu - 1) / b - log uu - cc)) / uu) _ uu :=
    (((((hasDerivAt_id' _).sub_const 1).div_const b).fun_sub ((hasDerivAt_id' _).log (by positivity))).sub_const cc).fun_neg.exp.fun_div (hasDerivAt_id' _) (by positivity)
  have hder2 : HasDerivAt (fun uu ↦ exp (-((uu - 1) / b - log uu - cc))) _ uu :=
    (((((hasDerivAt_id' _).sub_const 1).div_const b).fun_sub ((hasDerivAt_id' _).log (by positivity))).sub_const cc).fun_neg.exp
  rw [hder1.deriv, hder2.deriv]
  field_simp
  ring

end FermiSurfaceLogarithmAndSpecificHeat
